import Mathlib

/-!
# Lorenz variables and the second-threshold formula of a ring laser

A unidirectional ring laser has one resonant mode, a uniform field and a closed medium of two-level molecules at rest. The decay rates are κ (field amplitude), γ⊥ (polarization) and γ∥ (inversion); time is in units of 1/γ⊥. Then sg = κ/γ⊥, bb = γ∥/γ⊥, and rr is the unsaturated inversion divided by the threshold inversion. The scaled variables are xx, the Rabi frequency divided by √(γ⊥γ∥); ya, the polarization amplitude, scaled to equal xx in the steady state; and za, the inversion divided by its threshold value. A small perturbation of the lasing state grows at rate la. For sg > bb + 1 this state loses stability at the second threshold, rr = rH, with squared angular frequency wH2. The distance dd is sg − bb − 1; dstar and rmin are the values of dd and rH at sg = sstar.
-/

open Real

namespace LorenzVariablesAndTheSecondThreshold

/-- With X = √bb·xx, Y = √bb·ya and Z = rr − za, the rate of change of Z, −bb(rr − za − xx·ya), takes the Lorenz form XY − bb·Z. -/
theorem inversion_equation_in_lorenz_variables (bb rr xx ya za : ℝ) (hbb : 0 < bb) (hrr : 0 < rr) (hxx : 0 < xx) (hya : 0 < ya)
    (hza : 0 < za) :
    (-bb) * (rr - za - xx * ya) = √bb * xx * (√bb * ya) - bb * (rr - za) := by
  field_simp
  rw [Real.sq_sqrt (by positivity)]
  ring

/-- At the pump ratio rH, the characteristic cubic of the lasing state factors into la + sg + bb + 1 and la² + wH2. -/
theorem characteristic_cubic_factors_at_second_threshold (sg bb la rH wH2 : ℝ) (hsg : 0 < sg) (hbb : 0 < bb) (hne : sg - bb - 1 ≠ 0)
    (erH : rH = sg * (sg + bb + 3) / (sg - bb - 1))
    (ewH2 : wH2 = 2 * bb * sg * (sg + 1) / (sg - bb - 1)) :
    la ^ 3 + (sg + bb + 1) * la ^ 2 + bb * (sg + rH) * la + 2 * sg * bb * (rH - 1) = (la + sg + bb + 1) * (la ^ 2 + wH2) := by
  subst ewH2 erH
  field_simp
  ring

/-- With sg = bb + 1 + dd, the second threshold is the sum of dd, the constant 3bb + 5 and a term inversely proportional to dd. -/
theorem second_threshold_in_terms_of_distance_dd (bb dd : ℝ) (hbb : 0 < bb) (hdd : 0 < dd) (hne : bb + 1 + dd - bb - 1 ≠ 0) :
    (bb + 1 + dd) * (bb + 1 + dd + bb + 3) / (bb + 1 + dd - bb - 1) = dd + 3 * bb + 5 + 2 * (bb + 1) * (bb + 2) / dd := by
  field_simp
  ring

/-- At sstar = bb + 1 + √(2(bb + 1)(bb + 2)), the second-threshold formula has the value rmin = 3bb + 5 + 2√(2(bb + 1)(bb + 2)). -/
theorem second_threshold_at_sstar (bb rmin dstar sstar : ℝ) (hbb : 0 < bb) (hne : sstar - bb - 1 ≠ 0)
    (ermin : rmin = 3 * bb + 5 + 2 * √(2 * (bb + 1) * (bb + 2)))
    (edstar : dstar = √(2 * (bb + 1) * (bb + 2))) (esstar : sstar = bb + 1 + dstar) :
    sstar * (sstar + bb + 3) / (sstar - bb - 1) = rmin := by
  subst esstar edstar ermin
  grind

/-- The second threshold rH equals its value at bb = 0, sg(sg + 3)/(sg − 1), plus the term 2sg(sg + 1)bb/((sg − 1)(sg − 1 − bb)). -/
theorem second_threshold_split_at_zero_inversion_decay (sg bb rH : ℝ) (hsg : 0 < sg) (hbb : 0 < bb) (hne : sg - bb - 1 ≠ 0) (hne1 : sg - 1 ≠ 0)
    (hne2 : (sg - 1) * (sg - 1 - bb) ≠ 0) (erH : rH = sg * (sg + bb + 3) / (sg - bb - 1)) :
    rH = sg * (sg + 3) / (sg - 1) + 2 * sg * (sg + 1) * bb / ((sg - 1) * (sg - 1 - bb)) := by
  subst erH
  grind

/-- The derivative of the second-threshold formula with respect to bb, at fixed sg, is 2sg(sg + 1)/(sg − 1)² at bb = 0. -/
theorem second_threshold_slope_at_zero_inversion_decay (sg : ℝ) (hsg : 0 < sg) (hne : sg - 0 - 1 ≠ 0) (hne1 : (sg - 1) ^ 2 ≠ 0) :
    deriv (fun bb ↦ sg * (sg + bb + 3) / (sg - bb - 1)) 0 = 2 * sg * (sg + 1) / (sg - 1) ^ 2 := by
  have hder : HasDerivAt (fun bb ↦ sg * (sg + bb + 3) / (sg - bb - 1)) _ 0 :=
    ((((hasDerivAt_id' _).const_add sg).add_const 3).const_mul sg).fun_div (((hasDerivAt_id' _).const_sub sg).sub_const 1) (by positivity)
  rw [hder.deriv]
  ring

/-- The second threshold rH equals 2sg(sg + 1)/(sg − 1 − bb) minus sg. -/
theorem second_threshold_as_pole_term_minus_sg (sg bb rH : ℝ) (hsg : 0 < sg) (hbb : 0 < bb) (hne : sg - bb - 1 ≠ 0)
    (hne1 : sg - 1 - bb ≠ 0) (erH : rH = sg * (sg + bb + 3) / (sg - bb - 1)) :
    rH = 2 * sg * (sg + 1) / (sg - 1 - bb) - sg := by
  subst erH
  field_simp
  ring

/-- At bb = (sg + 3)(sg − 1)/(3sg + 5), the second-threshold formula gives twice its value at bb = 0 for the same sg. -/
theorem second_threshold_doubled_at_crossover_bb (sg : ℝ) (hsg : 0 < sg) (hne : sg - (sg + 3) * (sg - 1) / (3 * sg + 5) - 1 ≠ 0)
    (hne1 : sg - 1 ≠ 0) :
    sg * (sg + (sg + 3) * (sg - 1) / (3 * sg + 5) + 3) / (sg - (sg + 3) * (sg - 1) / (3 * sg + 5) - 1) = 2 * sg * (sg + 3) / (sg - 1) := by
  grind

end LorenzVariablesAndTheSecondThreshold
